import Mathlib

/-!
# Separating orbital and d spin susceptibility with the Knight shift

In a non-magnetically-ordered, normal transition metal, the total molar susceptibility ct is the sum of c0 (diamagnetic plus s-electron spin part), co (d orbital part) and cd (d spin part). The Knight shift is K = ks + bb·co + aa·cd, where ks is the s-electron contact shift, bb > 0 the orbital coefficient β, and aa the core-polarisation coefficient α.

If only cd depends on temperature, K plotted against ct follows the data line k0 + aa·ct, with intercept k0 = ks − aa·c0 + (bb − aa)·co. The orbital line is ks + bb·(ct − c0). For bb ≠ aa, their crossing gives the inferred orbital susceptibility (k0 + aa·c0 − ks)/(bb − aa), where the data fix k0 and aa.

In the last theorem the orbital susceptibility is instead co + ee·cd, with co and the ratio ee constant.
-/

open Real

namespace SeparatingOrbitalAndDSpinSusceptibility

/-- With the d spin susceptibility written as ct − c0 − co, the Knight shift is a linear function of the total susceptibility ct, with slope aa and intercept ks − aa·c0 + (bb − aa)·co. -/
theorem knight_shift_linear_in_total_susceptibility (bb aa ks c0 co ct : ℝ) (hbb : 0 < bb) :
    ks + bb * co + aa * (ct - c0 - co) = ks - aa * c0 + (bb - aa) * co + aa * ct := by
  ring

/-- At total susceptibility ct, the shift on the data line minus the shift on the orbital line equals (bb − aa)·(co + c0 − ct). -/
theorem data_line_minus_orbital_line (bb aa ks c0 co ct : ℝ) (hbb : 0 < bb) :
    ks - aa * c0 + (bb - aa) * co + aa * ct - (ks + bb * (ct - c0)) = (bb - aa) * (co + c0 - ct) := by
  ring

/-- For bb ≠ aa, the derivative of the inferred orbital susceptibility with respect to c0, at fixed k0, aa, ks and bb, is aa/(bb − aa). -/
theorem inferred_orbital_susceptibility_deriv_wrt_diamagnetic_plus_s_part (bb aa ks k0 c0 : ℝ) (hbb : 0 < bb) (hne : bb - aa ≠ 0) :
    deriv (fun c0 ↦ (k0 + aa * c0 - ks) / (bb - aa)) c0 = aa / (bb - aa) := by
  have hder : HasDerivAt (fun c0 ↦ (k0 + aa * c0 - ks) / (bb - aa)) _ c0 :=
    ((((hasDerivAt_id' _).const_mul aa).const_add k0).sub_const ks).div_const (bb - aa)
  rw [hder.deriv]
  ring

/-- For bb ≠ aa, the derivative of the inferred orbital susceptibility with respect to the orbital coefficient bb, at fixed k0, aa, ks and c0, is minus that susceptibility divided by bb − aa. -/
theorem inferred_orbital_susceptibility_deriv_wrt_orbital_coefficient (bb aa ks k0 c0 : ℝ) (hbb : 0 < bb) (hne : bb - aa ≠ 0) :
    deriv (fun bb ↦ (k0 + aa * c0 - ks) / (bb - aa)) bb = (-((k0 + aa * c0 - ks) / (bb - aa))) / (bb - aa) := by
  have hder : HasDerivAt (fun bb ↦ (k0 + aa * c0 - ks) / (bb - aa)) _ bb :=
    (hasDerivAt_const _ (k0 + aa * c0 - ks)).fun_div ((hasDerivAt_id' _).sub_const aa) hne
  rw [hder.deriv]
  field_simp
  ring

/-- If the orbital susceptibility is co + ee·cd with ee > 0, the slope of the Knight shift against the total susceptibility, taken as the ratio of their derivatives with respect to cd, is (aa + ee·bb)/(1 + ee). -/
theorem slope_when_orbital_part_varies_with_d_spin_part (bb ee aa ks c0 co cd : ℝ) (hbb : 0 < bb) (hee : 0 < ee)
    (hne : deriv (fun cd ↦ c0 + co + ee * cd + cd) cd ≠ 0) :
    deriv (fun cd ↦ ks + bb * (co + ee * cd) + aa * cd) cd / deriv (fun cd ↦ c0 + co + ee * cd + cd) cd = (aa + ee * bb) / (1 + ee) := by
  have hder1 : HasDerivAt (fun cd ↦ ks + bb * (co + ee * cd) + aa * cd) _ cd :=
    (((((hasDerivAt_id' _).const_mul ee).const_add co).const_mul bb).const_add ks).fun_add ((hasDerivAt_id' _).const_mul aa)
  have hder2 : HasDerivAt (fun cd ↦ c0 + co + ee * cd + cd) _ cd :=
    (((hasDerivAt_id' _).const_mul ee).const_add (c0 + co)).fun_add (hasDerivAt_id' _)
  rw [hder1.deriv, hder2.deriv]
  ring

end SeparatingOrbitalAndDSpinSusceptibility
